import Mathlib

/-!
# Quantum reflection from a modified inverse-quartic potential: tail displacement and identities for bounding the sticking

A particle of mass m approaches a fully absorbing surface at distance x in the potential V = −C₄F(s)/x⁴, where s = L/x, F(0) = 1, and L is the length scale of the departure from the pure power. At small normal wave number k, the sticking probability is 4kb to first order, with b minus the imaginary part of the scattering length. For F = 1, b = β₄ = √(2mC₄)/ħ.

In the theorems, sv is s, and dd is the displacement of the shifted tail −C₄/(x − dd)⁴, whose profile is F = 1/(1 − s·dd/L)⁴.

For the crossover F = 1/(1 + s), β₄/b = (2/π)∫₀^∞ K₀(τ)g(σ)dτ, with K₀ the modified Bessel function of the second kind, σ = Lτ/(4β₄), written sg, and g(σ) = (1 + 2σ²)/√(1 + σ²). Bounds on b follow from 1 < g < 1 + 3σ²/2, obtained by comparing squares.
-/

open Real

namespace QuantumReflectionFromAModifiedInverse

/-- For the profile F(s) = 1/(1 − s·dd/L)⁴ of the displaced tail, with positive L and dd, the quantity L·F′(0)/4 equals the displacement dd. -/
theorem displaced_tail_slope_gives_displacement (L dd : ℝ) (hL : 0 < L) (hdd : 0 < dd) (hne : (1 - 0 * dd / L) ^ 4 ≠ 0) :
    L * deriv (fun sv ↦ 1 / (1 - sv * dd / L) ^ 4) 0 / 4 = dd := by
  have hder : HasDerivAt (fun sv ↦ 1 / (1 - sv * dd / L) ^ 4) _ 0 :=
    (hasDerivAt_const _ 1).fun_div (((((hasDerivAt_id' _).mul_const dd).div_const L).const_sub 1).fun_pow 4) (by positivity)
  rw [hder.deriv]
  grind

/-- For σ > 0, the squared numerator (1 + 2σ²)² of g exceeds its squared denominator 1 + σ² by 3σ² + 4σ⁴. -/
theorem squared_difference_for_lower_bound_on_g (sg : ℝ) (hsg : 0 < sg) :
    (1 + 2 * sg ^ 2) ^ 2 - (1 + sg ^ 2) = 3 * sg ^ 2 + 4 * sg ^ 4 := by
  ring

/-- For σ > 0, the squared denominator 1 + σ² of g, multiplied by (1 + 3σ²/2)², exceeds the squared numerator (1 + 2σ²)² by 5σ⁴/4 + 9σ⁶/4. -/
theorem squared_difference_for_upper_bound_on_g (sg : ℝ) (hsg : 0 < sg) :
    (1 + sg ^ 2) * (1 + 3 * sg ^ 2 / 2) ^ 2 - (1 + 2 * sg ^ 2) ^ 2 = 5 * sg ^ 4 / 4 + 9 * sg ^ 6 / 4 := by
  ring

end QuantumReflectionFromAModifiedInverse
